import Mathlib

/-!
# Sign exponents in the recoupling of angular momenta: 6j and 9j symbols

Angular momenta (units of ħ) are coupled in the Condon–Shortley convention. Reversing a pair p, q with resultant u gives the sign (−1)^(p+q−u). Recoupling p, q, r with total t gives a 6j symbol with the sign (−1)^(p+q+r+t). The theorems add up such exponents, treating the quantum numbers as positive reals.

For three angular momenta, b and d couple to f, which couples with another angular momentum of magnitude b to the total y.

For four, j1, j2, j4, j5 couple to the total j9 in two schemes: (j1, j2) to j3 and (j4, j5) to j6, or (j1, j4) to j7 and (j2, j5) to j8. Their overlap is, up to normalisation, the 9j symbol with rows (j1 j2 j3), (j4 j5 j6), (j7 j8 j9). Here y is the resultant of j2, j4, j5.
-/

open Real

namespace SignExponentsInTheRecouplingOf

/-- In the diagonal element of the operator exchanging the two angular momenta of magnitude b, the sign exponents of the two pair reversals, b + d − f and f + b − y, and of the recoupling, 2b + d + y, add to 4b + 2d. -/
theorem exchange_diagonal_element_sign_exponent (y b d f : ℝ) (hy : 0 < y) (hb : 0 < b) (hd : 0 < d) (hf : 0 < f) :
    b + d - f + (f + b - y) + (2 * b + d + y) = 4 * b + 2 * d := by
  ring

/-- In the expansion of the 9j symbol as a sum over y of products of three 6j symbols, the five sign exponents, from three recouplings and two pair reversals, add to 2(j2 + j5 + j8) + 4·j4 + 2(j1 + j9). -/
theorem nine_j_expansion_sign_exponent (j1 j2 j4 j5 j6 j8 j9 y : ℝ) (hj1 : 0 < j1) (hj2 : 0 < j2) (hj4 : 0 < j4) (hj5 : 0 < j5)
    (hj6 : 0 < j6) (hj8 : 0 < j8) (hj9 : 0 < j9) (hy : 0 < y) :
    j1 + j2 + j6 + j9 + (j1 + j4 + j8 + j9) + (j4 + j5 - j6) + (j4 + j8 - y) + (j2 + j5 + j4 + y) = 2 * (j2 + j5 + j8) + 4 * j4 + 2 * (j1 + j9) := by
  ring

/-- The sign exponents of the three pair reversals that exchange the first two rows of the 9j symbol add to the sum of all nine entries minus 2(j7 + j8 + j9). -/
theorem nine_j_row_exchange_sign_exponent (j1 j2 j3 j4 j5 j6 j7 j8 j9 : ℝ) (hj1 : 0 < j1) (hj2 : 0 < j2) (hj3 : 0 < j3)
    (hj4 : 0 < j4) (hj5 : 0 < j5) (hj6 : 0 < j6) (hj7 : 0 < j7) (hj8 : 0 < j8) (hj9 : 0 < j9) :
    j3 + j6 - j9 + (j1 + j4 - j7) + (j2 + j5 - j8) = j1 + j2 + j3 + j4 + j5 + j6 + j7 + j8 + j9 - 2 * (j7 + j8 + j9) := by
  ring

end SignExponentsInTheRecouplingOf
